import Mathlib

/-!
# Overlap and hopping from band energies in a bcc tight-binding model

A model of compressed bcc sodium has nearest-neighbour hopping β, overlap S and on-site energy α for each shell (3s or 3p). At the points Γ, P and H, a shell's level is taken to be E = (α + βf)/(1 + Sf), with f = 8, 0, −8 respectively.

The levels there are eG, eP and eH, so α = eP. The theorems assume that all three are positive and that eH ≠ eG. The inferred overlap is Sx = (eG + eH − 2eP)/(8(eH − eG)). The overlap eigenvalues at Γ and H are sGx = 1 + 8Sx and sHx = 1 − 8Sx. The inferred hopping is Bx = (sGx·eG − sHx·eH)/16. The errors in eG, eP, eH are d1, d2, d3, and dSx is the resulting first-order change (total differential) of Sx.
-/

open Real

namespace OverlapAndHoppingFromBandEnergies

/-- With the inferred overlap and hopping, and sGx nonzero, the band formula at Γ, (eP + 8Bx)/sGx, returns the level eG. -/
theorem inferred_parameters_reproduce_gamma_level (eG eP eH Sx sGx sHx Bx : ℝ) (heG : 0 < eG) (heP : 0 < eP) (heH : 0 < eH)
    (hne : 8 * (eH - eG) ≠ 0) (hne1 : sGx ≠ 0)
    (eSx : Sx = (eG + eH - 2 * eP) / (8 * (eH - eG))) (esGx : sGx = 1 + 8 * Sx)
    (esHx : sHx = 1 - 8 * Sx) (eBx : Bx = (sGx * eG - sHx * eH) / 16) :
    (eP + 8 * Bx) / sGx = eG := by
  subst eBx esHx esGx eSx
  grind

/-- With the inferred overlap and hopping, and sHx nonzero, the band formula at H, (eP − 8Bx)/sHx, returns the level eH. -/
theorem inferred_parameters_reproduce_h_level (eG eP eH Sx sGx sHx Bx : ℝ) (heG : 0 < eG) (heP : 0 < eP) (heH : 0 < eH)
    (hne : 8 * (eH - eG) ≠ 0) (hne1 : sHx ≠ 0)
    (eSx : Sx = (eG + eH - 2 * eP) / (8 * (eH - eG))) (esGx : sGx = 1 + 8 * Sx)
    (esHx : sHx = 1 - 8 * Sx) (eBx : Bx = (sGx * eG - sHx * eH) / 16) :
    (eP - 8 * Bx) / sHx = eH := by
  subst eBx esHx esGx eSx
  grind

/-- The first-order change of the inferred overlap satisfies 8(eH − eG)·dSx = sGx·d1 + sHx·d3 − 2·d2. The level errors at Γ and H are weighted by the overlap eigenvalues at those points, and the error at P by −2. -/
theorem first_order_overlap_error_from_level_errors (eG eP eH d1 d2 d3 dSx Sx sGx sHx : ℝ) (heG : 0 < eG) (heP : 0 < eP) (heH : 0 < eH)
    (hne : 8 * (eH - eG) ≠ 0)
    (edSx : dSx = deriv (fun eG ↦ (eG + eH - 2 * eP) / (8 * (eH - eG))) eG * d1 + deriv (fun eP ↦ (eG + eH - 2 * eP) / (8 * (eH - eG))) eP * d2 + deriv (fun eH ↦ (eG + eH - 2 * eP) / (8 * (eH - eG))) eH * d3)
    (eSx : Sx = (eG + eH - 2 * eP) / (8 * (eH - eG))) (esGx : sGx = 1 + 8 * Sx)
    (esHx : sHx = 1 - 8 * Sx) :
    8 * (eH - eG) * dSx = sGx * d1 + sHx * d3 - 2 * d2 := by
  subst esHx esGx eSx edSx
  have hder1 : HasDerivAt (fun eG ↦ (eG + eH - 2 * eP) / (8 * (eH - eG))) _ eG :=
    (((hasDerivAt_id' _).add_const eH).sub_const (2 * eP)).fun_div (((hasDerivAt_id' _).const_sub eH).const_mul 8) hne
  have hder2 : HasDerivAt (fun eP ↦ (eG + eH - 2 * eP) / (8 * (eH - eG))) _ eP :=
    (((hasDerivAt_id' _).const_mul 2).const_sub (eG + eH)).div_const (8 * (eH - eG))
  have hder3 : HasDerivAt (fun eH ↦ (eG + eH - 2 * eP) / (8 * (eH - eG))) _ eH :=
    (((hasDerivAt_id' _).const_add eG).sub_const (2 * eP)).fun_div (((hasDerivAt_id' _).sub_const eG).const_mul 8) hne
  rw [hder1.deriv, hder2.deriv, hder3.deriv]
  grind

end OverlapAndHoppingFromBandEnergies
